import Mathlib

/-!
# Golden-rule width of the 1s² level of the two-electron Dirac–Coulomb operator

For two electrons around a fixed point nucleus, the repulsion α/r₁₂ in the unprojected Dirac–Coulomb operator couples the 1s² level to degenerate pairs of one positive- and one negative-energy continuum electron, with wave vectors p and q. Units are ħ = m = c = 1; α is the fine-structure constant and z = Zα, with Z the atomic number.

To leading order in z, the pair's energies are 1 ± w with w > 2, so psq = |p|² = w(w + 2) and qsq = |q|² = w(w − 2). Further, x = |p + q|² and Dsq = |p × q|². The coupling amplitude is proportional to (Samp − (i/2)σ₁·(p × q))χ/(x·psq·qsq), where χ is the spin singlet, σ₁ the first electron's Pauli matrices, and Samp = w² + 2 − x/4 − 8w²/x. The theorems are algebraic steps towards the golden-rule width.
-/

open Real

namespace GoldenRuleWidthOfTheS

/-- With psq = w(w + 2) and qsq = w(w − 2), the expression psq·qsq − (x/2 − w²)² equals Dsq = w²x − 4w² − x²/4. This is |p × q|² written as |p|²|q|² − (p·q)², with p·q = x/2 − w². -/
theorem cross_product_sq_of_pair_wave_vectors (x w Dsq psq qsq : ℝ) (hx : 0 < x) (hw : 0 < w)
    (eDsq : Dsq = w ^ 2 * x - 4 * w ^ 2 - x ^ 2 / 4) (epsq : psq = w * (w + 2))
    (eqsq : qsq = w * (w - 2)) :
    psq * qsq - (x / 2 - w ^ 2) ^ 2 = Dsq := by
  subst eqsq epsq eDsq
  ring

/-- With Dsq = w²x − 4w² − x²/4, the sum Samp² + Dsq/4 of the singlet and triplet weights in the squared amplitude equals w⁴ + 7w² + 4 − (w² + 4)x/4 − 16w²(w² + 2)/x + (8w²/x)². -/
theorem singlet_plus_triplet_weight_expanded_in_x (x w Dsq Samp : ℝ) (hx : 0 < x) (hw : 0 < w)
    (eDsq : Dsq = w ^ 2 * x - 4 * w ^ 2 - x ^ 2 / 4)
    (eSamp : Samp = w ^ 2 + 2 - x / 4 - 8 * w ^ 2 / x) :
    Samp ^ 2 + Dsq / 4 = w ^ 4 + 7 * w ^ 2 + 4 - (w ^ 2 + 4) * x / 4 - 16 * w ^ 2 * (w ^ 2 + 2) / x + (8 * w ^ 2 / x) ^ 2 := by
  subst eSamp eDsq
  field_simp
  ring

/-- The product of 4π (golden rule and antisymmetry), 4π²/(2π)⁶ (phase space), (4π)⁴z²/(psq·qsq)² (squared amplitude, without α²), z⁶/π² (fourth power of the leading-order 1s normalisation constant) and (w² − 4)/4 (energies and spinor normalisations of the pair) equals (16/π)z⁸/(w⁴(w² − 4)). -/
theorem golden_rule_prefactor_simplifies (w z psq qsq : ℝ) (hw : 0 < w) (hz : 0 < z) (hne : (psq * qsq) ^ 2 ≠ 0)
    (hne1 : w ^ 4 * (w ^ 2 - 4) ≠ 0) (epsq : psq = w * (w + 2)) (eqsq : qsq = w * (w - 2)) :
    4 * π * 4 * π ^ 2 / (2 * π) ^ 6 * (4 * π) ^ 4 * z ^ 2 * (z ^ 6 / π ^ 2) * ((w ^ 2 - 4) / 4) / (psq * qsq) ^ 2 = 16 / π * z ^ 8 / (w ^ 4 * (w ^ 2 - 4)) := by
  subst eqsq epsq
  grind

end GoldenRuleWidthOfTheS
